import Mathlib

/-!
# Discharge of an SRAM storage node during a write pulse

An SRAM cell holding a 1 is written through its access transistor. The storage node has constant capacitance C to ground, a linear pull-up resistance Rp to the supply voltage VDD, and a linear access resistance Ra to the bitline. Time t runs from the start of the wordline pulse, when the node is at VDD; the pulse is still on and the pull-up conducts.

With the bitline at 0, the node voltage is Vt and tends to Vf. With the bitline at the constant voltage Vb, these become Vtb and Vfb. The time constant is tau in both cases. Vm is the trip voltage of the opposite inverter, at which the pull-up is disconnected. The ratios are r = Ra/Rp and m = Vm/VDD.
-/

open Real

namespace DischargeOfAnSramStorageNode

/-- With the bitline at 0, the exponential node voltage Vt satisfies charge conservation: C times its time derivative equals the pull-up current minus the access current. -/
theorem node_voltage_satisfies_charge_conservation (t C Ra Rp VDD Vf tau Vt : ℝ) (ht : 0 < t) (hC : 0 < C) (hRa : 0 < Ra) (hRp : 0 < Rp)
    (hVDD : 0 < VDD) (eVf : Vf = VDD * Ra / (Ra + Rp)) (etau : tau = C * Ra * Rp / (Ra + Rp))
    (eVt : Vt = Vf + (VDD - Vf) * exp ((-t) / tau)) :
    C * deriv (fun t ↦ VDD * Ra / (Ra + Rp) + (VDD - VDD * Ra / (Ra + Rp)) * exp ((-t) / (C * Ra * Rp / (Ra + Rp)))) t = (VDD - Vt) / Rp - Vt / Ra := by
  subst eVt etau eVf
  have hder : HasDerivAt (fun t ↦ VDD * Ra / (Ra + Rp) + (VDD - VDD * Ra / (Ra + Rp)) * exp ((-t) / (C * Ra * Rp / (Ra + Rp)))) _ t :=
    (((hasDerivAt_id' _).fun_neg.div_const (C * Ra * Rp / (Ra + Rp))).exp.const_mul (VDD - VDD * Ra / (Ra + Rp))).const_add (VDD * Ra / (Ra + Rp))
  rw [hder.deriv]
  field_simp
  ring

/-- At time 0, the exponential node voltage for a grounded bitline equals the supply voltage VDD. -/
theorem node_voltage_starts_at_supply (C Ra Rp VDD : ℝ) (hC : 0 < C) (hRa : 0 < Ra) (hRp : 0 < Rp) (hVDD : 0 < VDD) :
    VDD * Ra / (Ra + Rp) + (VDD - VDD * Ra / (Ra + Rp)) * exp ((-0) / (C * Ra * Rp / (Ra + Rp))) = VDD := by
  norm_num

/-- The expression tau · ln((VDD − Vf)/(Vm − Vf)) for the time the node takes to fall to the trip voltage equals C · Ra/(1 + r) · ln(1/(m − r(1 − m))). -/
theorem trip_time_in_terms_of_ratios (C Ra VDD r m : ℝ) (hC : 0 < C) (hRa : 0 < Ra) (hVDD : 0 < VDD) (hr : 0 < r) (hm : 0 < m)
    (hne : m * VDD - VDD * Ra / (Ra + Ra / r) ≠ 0) (hne1 : m - r * (1 - m) ≠ 0) :
    C * Ra * (Ra / r) / (Ra + Ra / r) * log ((VDD - VDD * Ra / (Ra + Ra / r)) / (m * VDD - VDD * Ra / (Ra + Ra / r))) = C * Ra / (1 + r) * log (1 / (m - r * (1 - m))) := by
  field_simp
  ring

/-- With the bitline at a positive voltage Vb, the exponential node voltage Vtb satisfies charge conservation, where the access current is (Vtb − Vb)/Ra. -/
theorem node_voltage_with_bitline_error_satisfies_charge_conservation (t C Ra Rp VDD Vb Vfb tau Vtb : ℝ) (ht : 0 < t) (hC : 0 < C) (hRa : 0 < Ra)
    (hRp : 0 < Rp) (hVDD : 0 < VDD) (hVb : 0 < Vb)
    (eVfb : Vfb = (VDD * Ra + Vb * Rp) / (Ra + Rp)) (etau : tau = C * Ra * Rp / (Ra + Rp))
    (eVtb : Vtb = Vfb + (VDD - Vfb) * exp ((-t) / tau)) :
    C * deriv (fun t ↦ (VDD * Ra + Vb * Rp) / (Ra + Rp) + (VDD - (VDD * Ra + Vb * Rp) / (Ra + Rp)) * exp ((-t) / (C * Ra * Rp / (Ra + Rp)))) t = (VDD - Vtb) / Rp - (Vtb - Vb) / Ra := by
  subst eVtb etau eVfb
  have hder : HasDerivAt (fun t ↦ (VDD * Ra + Vb * Rp) / (Ra + Rp) + (VDD - (VDD * Ra + Vb * Rp) / (Ra + Rp)) * exp ((-t) / (C * Ra * Rp / (Ra + Rp)))) _ t :=
    (((hasDerivAt_id' _).fun_neg.div_const (C * Ra * Rp / (Ra + Rp))).exp.const_mul (VDD - (VDD * Ra + Vb * Rp) / (Ra + Rp))).const_add ((VDD * Ra + Vb * Rp) / (Ra + Rp))
  rw [hder.deriv]
  field_simp
  ring

/-- If the bitline voltage is Vm − (VDD − Vm) · Ra/Rp, the voltage Vfb toward which the node tends equals the trip voltage Vm. -/
theorem limiting_voltage_equals_trip_voltage_at_bitline_bound (Ra Rp VDD Vm : ℝ) (hRa : 0 < Ra) (hRp : 0 < Rp) (hVDD : 0 < VDD) (hVm : 0 < Vm) :
    (VDD * Ra + (Vm - (VDD - Vm) * Ra / Rp) * Rp) / (Ra + Rp) = Vm := by
  field_simp
  ring

end DischargeOfAnSramStorageNode
